import Mathlib

/-!
# Overlap of two exponential electron densities: steps toward the closed form

Two sites A and B, a distance R > 0 apart, carry spherical electron densities proportional to exp(−a·rA) and exp(−b·rB). Here rA and rB are the distances of a point from A and B, and a, b > 0 are the density exponents. Short-range repulsion is modelled as proportional to the overlap I = ∫ exp(−a·rA − b·rB) d³r. This is evaluated in prolate spheroidal coordinates xi = (rA + rB)/R and eta = (rA − rB)/R, starting from the volume element (2π/R)·rA·rB drA drB. The abbreviations are ss = (a + b)/2, dl = (a − b)/2 and DD = a² − b². For a ≠ b, integration gives I as a combination of exp(−bR) and exp(−aR); the unsimplified coefficient of exp(−bR) is taken as given here. The symbol u is a positive real variable.
-/

open Real

namespace OverlapOfTwoExponentialElectronDensities

/-- With rA = R(xi + eta)/2 and rB = R(xi − eta)/2, the factor (2π/R)·rA·rB times the Jacobian ∂(rA, rB)/∂(eta, xi) equals πR³(xi² − eta²)/4. -/
theorem volume_element_in_spheroidal_coordinates (R xi eta rA rB : ℝ) (hR : 0 < R) (hxi : 0 < xi) (erA : rA = R * (xi + eta) / 2)
    (erB : rB = R * (xi - eta) / 2) :
    2 * π / R * rA * rB * (deriv (fun eta ↦ R * (xi + eta) / 2) eta * deriv (fun xi ↦ R * (xi - eta) / 2) xi - deriv (fun xi ↦ R * (xi + eta) / 2) xi * deriv (fun eta ↦ R * (xi - eta) / 2) eta) = π * R ^ 3 * (xi ^ 2 - eta ^ 2) / 4 := by
  subst erB erA
  have hder1 : HasDerivAt (fun eta ↦ R * (xi + eta) / 2) _ eta :=
    (((hasDerivAt_id' _).const_add xi).const_mul R).div_const 2
  have hder2 : HasDerivAt (fun xi ↦ R * (xi - eta) / 2) _ xi :=
    (((hasDerivAt_id' _).sub_const eta).const_mul R).div_const 2
  have hder3 : HasDerivAt (fun xi ↦ R * (xi + eta) / 2) _ xi :=
    (((hasDerivAt_id' _).add_const eta).const_mul R).div_const 2
  have hder4 : HasDerivAt (fun eta ↦ R * (xi - eta) / 2) _ eta :=
    (((hasDerivAt_id' _).const_sub xi).const_mul R).div_const 2
  rw [hder1.deriv, hder2.deriv, hder3.deriv, hder4.deriv]
  field_simp
  ring

/-- In spheroidal coordinates, a·rA + b·rB equals (a + b)R·xi/2 + (a − b)R·eta/2. -/
theorem overlap_exponent_in_spheroidal_coordinates (a b R xi eta rA rB : ℝ) (ha : 0 < a) (hb : 0 < b) (hR : 0 < R) (hxi : 0 < xi)
    (erA : rA = R * (xi + eta) / 2) (erB : rB = R * (xi - eta) / 2) :
    a * rA + b * rB = (a + b) * R * xi / 2 + (a - b) * R * eta / 2 := by
  subst erB erA
  ring

/-- For unequal exponents, the expression for the coefficient of exp(−bR) in the overlap equals a term independent of R minus a term proportional to 1/R. -/
theorem overlap_coefficient_splits_into_constant_and_inverse_distance_terms (a b R dl ss : ℝ) (ha : 0 < a) (hb : 0 < b) (hR : 0 < R) (hne : 2 * dl * R ≠ 0)
    (hne1 : 2 * dl ^ 3 * R ≠ 0) (hne2 : 2 * ss ^ 2 * dl ^ 2 ≠ 0)
    (hne3 : 2 * ss ^ 3 * dl ^ 3 * R ≠ 0) (edl : dl = (a - b) / 2) (ess : ss = (a + b) / 2) :
    π / ss ^ 3 * ((1 + ss * R) / (2 * dl * R) + ss ^ 2 * (dl * R - 1) / (2 * dl ^ 3 * R)) = π * (ss + dl) / (2 * ss ^ 2 * dl ^ 2) - π * (ss ^ 2 - dl ^ 2) / (2 * ss ^ 3 * dl ^ 3 * R) := by
  subst ess edl
  field_simp
  ring

/-- For unequal exponents, the two-term expression in ss and dl for the coefficient of exp(−bR) equals 8πa/DD² − 32πab/(R·DD³). -/
theorem overlap_coefficient_in_terms_of_density_exponents (a b R DD dl ss : ℝ) (ha : 0 < a) (hb : 0 < b) (hR : 0 < R)
    (hne : 2 * ss ^ 2 * dl ^ 2 ≠ 0) (hne1 : 2 * ss ^ 3 * dl ^ 3 * R ≠ 0) (hne2 : DD ^ 2 ≠ 0)
    (hne3 : R * DD ^ 3 ≠ 0) (eDD : DD = a ^ 2 - b ^ 2) (edl : dl = (a - b) / 2)
    (ess : ss = (a + b) / 2) :
    π * (ss + dl) / (2 * ss ^ 2 * dl ^ 2) - π * (ss ^ 2 - dl ^ 2) / (2 * ss ^ 3 * dl ^ 3 * R) = 8 * π * a / DD ^ 2 - 32 * π * a * b / (R * DD ^ 3) := by
  subst ess edl eDD
  grind

/-- For positive b and u, the derivative of −(1 + bu)·exp(−bu)/b² with respect to u is u·exp(−bu). -/
theorem antiderivative_of_linear_times_exponential (b u : ℝ) (hb : 0 < b) (hu : 0 < u) :
    deriv (fun u ↦ (-(1 + b * u)) * exp ((-b) * u) / b ^ 2) u = u * exp ((-b) * u) := by
  have hder : HasDerivAt (fun u ↦ (-(1 + b * u)) * exp ((-b) * u) / b ^ 2) _ u :=
    ((((hasDerivAt_id' _).const_mul b).const_add 1).fun_neg.fun_mul ((hasDerivAt_id' _).const_mul (-b)).exp).div_const (b ^ 2)
  rw [hder.deriv]
  field_simp
  ring

end OverlapOfTwoExponentialElectronDensities
